import Mathlib

/-!
# Sensitivity of the ratio of linear rate constants in silicon oxidation

Two silicon wafers, one with a (100) face and one with a (111) face, are oxidized from bare silicon for the same time q. X is the oxide thickness on (100), Y the oxide thickness on (111), and b the parabolic rate constant, taken to be the same on both faces. The growth law is q = x/k + x²/b, where x is the oxide thickness on a face and k is that face's linear rate constant. Hence 1/k is q/X − X/b on (100) and q/Y − Y/b on (111). The ratio f = (q/X − X/b)/(q/Y − Y/b) is therefore the linear rate constant of (111) divided by that of (100). A relative derivative of f is its derivative with respect to one variable, the others held fixed, divided by f.
-/

open Real

namespace SensitivityOfTheRatioOfLinear

/-- The relative derivative of the rate-constant ratio f with respect to the (100) oxide thickness X is −(q/X² + 1/b) divided by the reciprocal linear rate constant of the (100) face. -/
theorem relative_deriv_rate_ratio_wrt_thickness_100 (X Y b q f : ℝ) (hX : 0 < X) (hY : 0 < Y) (hb : 0 < b) (hq : 0 < q)
    (hne : q / Y - Y / b ≠ 0) (hne1 : f ≠ 0) (hne2 : q / X - X / b ≠ 0)
    (ef : f = (q / X - X / b) / (q / Y - Y / b)) :
    deriv (fun X ↦ (q / X - X / b) / (q / Y - Y / b)) X / f = (-(q / X ^ 2 + 1 / b)) / (q / X - X / b) := by
  subst ef
  have hder : HasDerivAt (fun X ↦ (q / X - X / b) / (q / Y - Y / b)) _ X :=
    (((hasDerivAt_const _ q).fun_div (hasDerivAt_id' _) (by positivity)).fun_sub ((hasDerivAt_id' _).div_const b)).div_const (q / Y - Y / b)
  rw [hder.deriv]
  grind

/-- The relative derivative of the rate-constant ratio f with respect to the (111) oxide thickness Y is q/Y² + 1/b divided by the reciprocal linear rate constant of the (111) face. -/
theorem relative_deriv_rate_ratio_wrt_thickness_111 (X Y b q f : ℝ) (hX : 0 < X) (hY : 0 < Y) (hb : 0 < b) (hq : 0 < q)
    (hne : q / Y - Y / b ≠ 0) (hne1 : f ≠ 0) (ef : f = (q / X - X / b) / (q / Y - Y / b)) :
    deriv (fun Y ↦ (q / X - X / b) / (q / Y - Y / b)) Y / f = (q / Y ^ 2 + 1 / b) / (q / Y - Y / b) := by
  subst ef
  have hder : HasDerivAt (fun Y ↦ (q / X - X / b) / (q / Y - Y / b)) _ Y :=
    (hasDerivAt_const _ (q / X - X / b)).fun_div (((hasDerivAt_const _ q).fun_div (hasDerivAt_id' _) (by positivity)).fun_sub ((hasDerivAt_id' _).div_const b)) hne
  rw [hder.deriv]
  grind

/-- The relative derivative of the rate-constant ratio f with respect to the shared parabolic rate constant b is a difference between two terms, (100) minus (111), divided by b². Each term is the oxide thickness on that face divided by the face's reciprocal linear rate constant. -/
theorem relative_deriv_rate_ratio_wrt_parabolic_constant (X Y b q f : ℝ) (hX : 0 < X) (hY : 0 < Y) (hb : 0 < b) (hq : 0 < q)
    (hne : q / Y - Y / b ≠ 0) (hne1 : f ≠ 0) (hne2 : q / X - X / b ≠ 0)
    (ef : f = (q / X - X / b) / (q / Y - Y / b)) :
    deriv (fun b ↦ (q / X - X / b) / (q / Y - Y / b)) b / f = (X / (q / X - X / b) - Y / (q / Y - Y / b)) / b ^ 2 := by
  subst ef
  have hder : HasDerivAt (fun b ↦ (q / X - X / b) / (q / Y - Y / b)) _ b :=
    (((hasDerivAt_const _ X).fun_div (hasDerivAt_id' _) (by positivity)).const_sub (q / X)).fun_div (((hasDerivAt_const _ Y).fun_div (hasDerivAt_id' _) (by positivity)).const_sub (q / Y)) hne
  rw [hder.deriv]
  grind

end SensitivityOfTheRatioOfLinear
